import Mathlib

/-!
# Bond shares and the separated starting state in a silicon oxynitride

A silicon oxynitride film SiOₓNᵧ contains x oxygen and y nitrogen atoms per silicon atom. Its network is saturated: silicon has four bonds, oxygen two and nitrogen three, and every bond joins silicon to oxygen or nitrogen. Hence 2x + 3y = 4. The oxygen share of the bonds is p = x/2.

In a model of bond exchange, any two silicon valences swap their partners at the same rate. The film starts separated into SiO₂ and Si₃N₄, with interfaces neglected. Its tetrahedra are described by a generating function, a polynomial in the variable z whose coefficient of zᵛ is the fraction of silicon atoms with v oxygen bonds. The factor exp (-0) is the decay factor exp(−kt) at time t = 0, where kt is the mean number of swaps per bond.
-/

open Real

namespace BondSharesAndTheSeparatedStarting

/-- In a saturated oxynitride film, the oxygen share x/2 and the nitrogen share 3y/4 of the silicon bonds add up to one. -/
theorem oxygen_and_nitrogen_bond_shares_sum_to_one (x y : ℝ) (hx : 0 < x) (ey : y = (4 - 2 * x) / 3) :
    x / 2 + 3 * y / 4 = 1 := by
  subst ey
  ring

/-- At time zero, the generating function of the bond-exchange model equals that of the separated film, in which a fraction p of the silicon atoms has four oxygen bonds and the fraction 1 − p has none. -/
theorem exchange_generating_function_at_time_zero_eq_separated (p z : ℝ) (hp : 0 < p) (hz : 0 < z) :
    p * (1 - p + p * z + (1 - p) * exp (-0) * (z - 1)) ^ 4 + (1 - p) * (1 - p + p * z - p * exp (-0) * (z - 1)) ^ 4 = 1 - p + p * z ^ 4 := by
  simp
  ring

end BondSharesAndTheSeparatedStarting
